import Mathlib

/-!
# Inhibitor loss, capture and redosing on a non-growth surface: trace and determinant of the cycle map

A non-growth surface consists of independent sites that are inhibited, empty or irreversibly covered by film. In each cycle an inhibited site first loses its inhibitor with probability d. An empty site is then captured by film with probability q, and a surviving empty site is refilled with inhibitor with probability r. One cycle acts on the expected fractions of inhibited and empty sites as a 2×2 matrix. Its trace trs = 1 − d + (1 − q)(1 − r + dr) and its determinant dts = (1 − d)(1 − q)(1 − r) are taken as premises, with d, q and r positive. Its characteristic polynomial is λ² − trs·λ + dts. The quantity 1 − qd is the fraction of an initially fully inhibited surface that is still free of film after one cycle.
-/

open Real

namespace InhibitorLossCaptureAndRedosingOn

/-- The trace of the cycle matrix equals the first-cycle surviving fraction 1 − qd plus the determinant. -/
theorem trace_eq_first_cycle_survival_add_determinant (d q r dts trs : ℝ) (hd : 0 < d) (hq : 0 < q) (hr : 0 < r)
    (edts : dts = (1 - d) * (1 - q) * (1 - r))
    (etrs : trs = 1 - d + (1 - q) * (1 - r + d * r)) :
    trs = 1 - q * d + dts := by
  subst etrs edts
  ring

/-- The characteristic polynomial of the cycle matrix, evaluated at λ = 1 − qd, equals qd times the determinant. -/
theorem characteristic_polynomial_at_first_cycle_survival (d q r dts trs : ℝ) (hd : 0 < d) (hq : 0 < q) (hr : 0 < r)
    (edts : dts = (1 - d) * (1 - q) * (1 - r))
    (etrs : trs = 1 - d + (1 - q) * (1 - r + d * r)) :
    (1 - q * d) ^ 2 - trs * (1 - q * d) + dts = q * d * dts := by
  subst etrs edts
  ring

end InhibitorLossCaptureAndRedosingOn
